import Mathlib

/-!
# Plastic work per thermal cycle in a copper film on silicon

A thin, adherent copper film on a silicon wafer is cycled between two temperatures. The wafer imposes the in-plane strain; the film stress is uniform and equibiaxial. The film is elastic–perfectly plastic, without hardening or creep, and its material constants are independent of temperature.

Here yy is the film's yield stress, Mq its biaxial modulus, aq the thermal expansion coefficient of copper minus that of silicon, tq the temperature range (peak minus lowest temperature), and eq the thermal mismatch strain over that range, aq·tq. All are positive. A purely elastic excursion changes the stress by Mq·eq in magnitude.

When Mq·eq > 2·yy, the film yields in both tension and compression and dissipates the work 4·yy·(eq − 2·yy/Mq) per unit volume in each steady cycle. The theorems take this loop-work expression as given. Otherwise the film shakes down and the steady cycle dissipates nothing.
-/

open Real

namespace PlasticWorkPerThermalCycleIn

/-- The derivative of the loop-work expression with respect to the temperature range tq is 4·yy·aq, independent of tq. -/
theorem loop_work_deriv_temperature_range (yy Mq aq tq : ℝ) (hyy : 0 < yy) (hMq : 0 < Mq) (haq : 0 < aq) (htq : 0 < tq) :
    deriv (fun tq ↦ 4 * yy * (aq * tq - 2 * yy / Mq)) tq = 4 * yy * aq := by
  have hder : HasDerivAt (fun tq ↦ 4 * yy * (aq * tq - 2 * yy / Mq)) _ tq :=
    (((hasDerivAt_id' _).const_mul aq).sub_const (2 * yy / Mq)).const_mul (4 * yy)
  rw [hder.deriv]
  ring

/-- The loop-work expression equals (8·yy/Mq)·(Mq·eq/2 − yy), a parabola in the yield stress yy. -/
theorem loop_work_parabola_in_yield_stress (yy Mq eq : ℝ) (hyy : 0 < yy) (hMq : 0 < Mq) (heq : 0 < eq) :
    4 * yy * (eq - 2 * yy / Mq) = 8 * yy / Mq * (Mq * eq / 2 - yy) := by
  field_simp
  ring

/-- The loop-work expression keeps its value when the yield stress yy is replaced by Mq·eq/2 − yy, its mirror image about Mq·eq/4. -/
theorem loop_work_invariant_under_mirrored_yield_stress (yy Mq eq : ℝ) (hyy : 0 < yy) (hMq : 0 < Mq) (heq : 0 < eq) :
    4 * (Mq * eq / 2 - yy) * (eq - 2 * (Mq * eq / 2 - yy) / Mq) = 4 * yy * (eq - 2 * yy / Mq) := by
  field_simp
  ring

end PlasticWorkPerThermalCycleIn
